import Mathlib

/-!
# Parabolic E(N) and charge transfer between two atoms

Atoms a, b have positive ionization energies Ia, Ib and electron affinities Aa, Ab (atomic units). Relative to neutrality, an atom with x excess electrons (−1≤x≤1) has either the straight-line energy −Ix (x≤0), −Ax (x≥0), or the parabolic energy −χx+ηx²/2. The electronegativities χ=(I+A)/2 are chia, chib; the hardnesses η=I−A are etaa, etab; dchi=chib−chia and Ssum=etaa+etab. Dp=Ia−Ab and Dm=Ib−Aa are the costs of forming a⁺b⁻ and a⁻b⁺ at infinite separation.

Wq is the energy of two parabolic atoms, interacting as point charges at distance Rr, after q electrons move from a to b; qR is the particular transfer dchi/(Ssum−2/Rr). The variable y is a positive amount of electrons added, removed or transferred. Wplus is the energy of moving y electrons from a to b at infinite separation when each atom's energy is lam times its parabola plus 1−lam times its straight lines.
-/

open Real

namespace ParabolicENAndChargeTransfer

/-- With one electron removed (x = −1), the parabolic energy of atom a equals its ionization energy Ia. -/
theorem parabola_gives_cation_energy (Ia Aa : ℝ) (hIa : 0 < Ia) (hAa : 0 < Aa) :
    (-((Ia + Aa) / 2)) * (-1) + (Ia - Aa) * (-1) ^ 2 / 2 = Ia := by
  ring

/-- With one electron added (x = 1), the parabolic energy of atom a equals −Aa, minus its electron affinity. -/
theorem parabola_gives_anion_energy (Ia Aa : ℝ) (hIa : 0 < Ia) (hAa : 0 < Aa) :
    (-((Ia + Aa) / 2)) * 1 + (Ia - Aa) * 1 ^ 2 / 2 = -Aa := by
  ring

/-- When y electrons are added to atom a, the parabolic energy minus the straight-line energy −Aa·y equals −etaa·y(1 − y)/2. -/
theorem parabola_error_on_adding_electrons (Ia Aa y etaa : ℝ) (hIa : 0 < Ia) (hAa : 0 < Aa) (hy : 0 < y) (eetaa : etaa = Ia - Aa) :
    (-((Ia + Aa) / 2)) * y + (Ia - Aa) * y ^ 2 / 2 + Aa * y = (-etaa) * y * (1 - y) / 2 := by
  subst eetaa
  ring

/-- When y electrons are removed from atom a, the parabolic energy minus the straight-line energy Ia·y equals −etaa·y(1 − y)/2. -/
theorem parabola_error_on_removing_electrons (Ia Aa y etaa : ℝ) (hIa : 0 < Ia) (hAa : 0 < Aa) (hy : 0 < y) (eetaa : etaa = Ia - Aa) :
    (-((Ia + Aa) / 2)) * (-y) + (Ia - Aa) * (-y) ^ 2 / 2 - Ia * y = (-etaa) * y * (1 - y) / 2 := by
  subst eetaa
  ring

/-- With half an electron added to atom a, the parabolic energy minus the straight-line energy equals −etaa/8. -/
theorem parabola_error_at_half_electron (Ia Aa etaa : ℝ) (hIa : 0 < Ia) (hAa : 0 < Aa) (eetaa : etaa = Ia - Aa) :
    (-((Ia + Aa) / 2)) * (1 / 2) + (Ia - Aa) * (1 / 2) ^ 2 / 2 + Aa / 2 = (-etaa) / 8 := by
  subst eetaa
  ring

/-- The electronegativity difference dchi equals (Dm − Dp)/2, half the difference between the costs of the ion pairs a⁻b⁺ and a⁺b⁻. -/
theorem electronegativity_difference_from_ion_pair_costs (Ia Aa Ib Ab Dm Dp chia chib dchi : ℝ) (hIa : 0 < Ia) (hAa : 0 < Aa) (hIb : 0 < Ib)
    (hAb : 0 < Ab) (eDm : Dm = Ib - Aa) (eDp : Dp = Ia - Ab) (echia : chia = (Ia + Aa) / 2)
    (echib : chib = (Ib + Ab) / 2) (edchi : dchi = chib - chia) :
    dchi = (Dm - Dp) / 2 := by
  subst edchi echib echia eDp eDm
  ring

/-- The sum of the two hardnesses equals the sum of the costs of the two ion pairs. -/
theorem hardness_sum_eq_sum_of_ion_pair_costs (Ia Aa Ib Ab Dm Dp etaa etab Ssum : ℝ) (hIa : 0 < Ia) (hAa : 0 < Aa) (hIb : 0 < Ib)
    (hAb : 0 < Ab) (eDm : Dm = Ib - Aa) (eDp : Dp = Ia - Ab) (eetaa : etaa = Ia - Aa)
    (eetab : etab = Ib - Ab) (eSsum : Ssum = etaa + etab) :
    Ssum = Dp + Dm := by
  subst eSsum eetab eetaa eDp eDm
  ring

/-- For two parabolic atoms at distance Rr, the energy of moving q electrons from a to b, including the Coulomb attraction, is −dchi·q + (Ssum − 2/Rr)·q²/2. -/
theorem transfer_energy_quadratic_in_charge (Ia Aa Ib Ab Rr q etaa etab Ssum Wq chia chib dchi : ℝ) (hIa : 0 < Ia) (hAa : 0 < Aa)
    (hIb : 0 < Ib) (hAb : 0 < Ab) (hRr : 0 < Rr) (eetaa : etaa = Ia - Aa)
    (eetab : etab = Ib - Ab) (eSsum : Ssum = etaa + etab)
    (eWq : Wq = (-((Ia + Aa) / 2)) * (-q) + (Ia - Aa) * (-q) ^ 2 / 2 + ((-((Ib + Ab) / 2)) * q + (Ib - Ab) * q ^ 2 / 2) - q ^ 2 / Rr)
    (echia : chia = (Ia + Aa) / 2) (echib : chib = (Ib + Ab) / 2)
    (edchi : dchi = chib - chia) :
    Wq = (-dchi) * q + (Ssum - 2 / Rr) * q ^ 2 / 2 := by
  subst edchi echib echia eWq eSsum eetab eetaa
  ring

/-- If Ssum − 2/Rr is not zero, the energy of two parabolic atoms at the transfer qR = dchi/(Ssum − 2/Rr) equals −dchi²/(2(Ssum − 2/Rr)). -/
theorem energy_at_stationary_transfer (Ia Aa Ib Ab Rr etaa etab Ssum chia chib dchi qR : ℝ) (hIa : 0 < Ia) (hAa : 0 < Aa)
    (hIb : 0 < Ib) (hAb : 0 < Ab) (hRr : 0 < Rr) (hne : Ssum - 2 / Rr ≠ 0)
    (hne1 : 2 * (Ssum - 2 / Rr) ≠ 0) (eetaa : etaa = Ia - Aa) (eetab : etab = Ib - Ab)
    (eSsum : Ssum = etaa + etab) (echia : chia = (Ia + Aa) / 2)
    (echib : chib = (Ib + Ab) / 2) (edchi : dchi = chib - chia)
    (eqR : qR = dchi / (Ssum - 2 / Rr)) :
    (-((Ia + Aa) / 2)) * (-qR) + (Ia - Aa) * (-qR) ^ 2 / 2 + ((-((Ib + Ab) / 2)) * qR + (Ib - Ab) * qR ^ 2 / 2) - qR ^ 2 / Rr = (-dchi ^ 2) / (2 * (Ssum - 2 / Rr)) := by
  subst eqR edchi echib echia eSsum eetab eetaa
  grind

/-- When one whole electron moves from a to b, the energy of two parabolic atoms at distance Rr is Dp − 1/Rr, the cost of the ion pair a⁺b⁻ plus its Coulomb energy. -/
theorem energy_of_full_transfer_from_a_to_b (Ia Aa Ib Ab Rr Dp : ℝ) (hIa : 0 < Ia) (hAa : 0 < Aa) (hIb : 0 < Ib) (hAb : 0 < Ab)
    (hRr : 0 < Rr) (eDp : Dp = Ia - Ab) :
    (-((Ia + Aa) / 2)) * (-1) + (Ia - Aa) * (-1) ^ 2 / 2 + ((-((Ib + Ab) / 2)) * 1 + (Ib - Ab) * 1 ^ 2 / 2) - 1 ^ 2 / Rr = Dp - 1 / Rr := by
  subst eDp
  ring

/-- When one whole electron moves from b to a, the energy of two parabolic atoms at distance Rr is Dm − 1/Rr, the cost of the ion pair a⁻b⁺ plus its Coulomb energy. -/
theorem energy_of_full_transfer_from_b_to_a (Ia Aa Ib Ab Rr Dm : ℝ) (hIa : 0 < Ia) (hAa : 0 < Aa) (hIb : 0 < Ib) (hAb : 0 < Ab)
    (hRr : 0 < Rr) (eDm : Dm = Ib - Aa) :
    (-((Ia + Aa) / 2)) * (-(-1)) + (Ia - Aa) * (-(-1)) ^ 2 / 2 + ((-((Ib + Ab) / 2)) * (-1) + (Ib - Ab) * (-1) ^ 2 / 2) - (-1) ^ 2 / Rr = Dm - 1 / Rr := by
  subst eDm
  ring

/-- With weight lam on the parabolas and 1 − lam on the straight lines, the energy of moving y electrons from a to b at infinite separation is Dp·y − lam·Ssum·y(1 − y)/2. -/
theorem transfer_energy_with_partial_kink (Ia Aa Ib Ab lam y Dp etaa etab Ssum Wplus : ℝ) (hIa : 0 < Ia) (hAa : 0 < Aa)
    (hIb : 0 < Ib) (hAb : 0 < Ab) (hlam : 0 < lam) (hy : 0 < y) (eDp : Dp = Ia - Ab)
    (eetaa : etaa = Ia - Aa) (eetab : etab = Ib - Ab) (eSsum : Ssum = etaa + etab)
    (eWplus : Wplus = (1 - lam) * (Ia * y - Ab * y) + lam * ((-((Ia + Aa) / 2)) * (-y) + (Ia - Aa) * (-y) ^ 2 / 2 + ((-((Ib + Ab) / 2)) * y + (Ib - Ab) * y ^ 2 / 2))) :
    Wplus = Dp * y - lam * Ssum * y * (1 - y) / 2 := by
  subst eWplus eSsum eetab eetaa eDp
  ring

end ParabolicENAndChargeTransfer
